import Mathlib

/-!
# Settling of a wafer on a gas film, without and with wall slip

A rigid disc (a wafer) sinks parallel to a flat chuck through an incompressible Newtonian gas. Lubrication theory applies, inertia is neglected, and the overpressure q vanishes at the rim. Without slip, the outward flow per unit circumference is −hh³q′/(12·ms), with q′ = dq/dr. With slip, the radial velocity is proportional to z(hh − z) + bb·hh, and hh³ in the flow becomes hh²(hh + 6·bb).

Here r is the distance from the axis, z the height above the chuck, hh the gap, hi the initial gap, tt the time, Rr the disc's radius, ms the gas viscosity, vv = −d(hh)/d(tt) the sinking speed, ww the disc's weight per area, and bb the slip length at both walls. KK is the settling constant 3·ms·Rr²/(4·ww). All these quantities except z are taken positive.
-/

open Real

namespace SettlingOfAWaferOnA

/-- For the overpressure q = 3·ms·vv·(Rr² − r²)/hh³, the no-slip flow through the circle of radius r equals π·r²·vv, the volume displaced inside that circle per unit time. -/
theorem parabolic_pressure_outflow_equals_displaced_gas (r hh Rr ms vv : ℝ) (hr : 0 < r) (hhh : 0 < hh) (hRr : 0 < Rr) (hms : 0 < ms)
    (hvv : 0 < vv) :
    2 * π * r * ((-hh ^ 3) / (12 * ms)) * deriv (fun r ↦ 3 * ms * vv * (Rr ^ 2 - r ^ 2) / hh ^ 3) r = π * r ^ 2 * vv := by
  have hder : HasDerivAt (fun r ↦ 3 * ms * vv * (Rr ^ 2 - r ^ 2) / hh ^ 3) _ r :=
    ((((hasDerivAt_id' _).fun_pow 2).const_sub (Rr ^ 2)).const_mul (3 * ms * vv)).div_const (hh ^ 3)
  rw [hder.deriv]
  field_simp
  ring

/-- At the sinking speed vv = hh³/(2·KK), with KK = 3·ms·Rr²/(4·ww), the upward force of the film, 3π·ms·Rr⁴·vv/(2·hh³), equals the weight π·Rr²·ww. -/
theorem film_force_equals_weight_at_sinking_speed (hh Rr ms ww : ℝ) (hhh : 0 < hh) (hRr : 0 < Rr) (hms : 0 < ms) (hww : 0 < ww) :
    3 * π * ms * Rr ^ 4 * (hh ^ 3 / (2 * (3 * ms * Rr ^ 2 / (4 * ww)))) / (2 * hh ^ 3) = π * Rr ^ 2 * ww := by
  field_simp
  ring

/-- At positive times, the gap hh = 1/√(1/hi² + tt/KK) satisfies the sinking law d(hh)/d(tt) = −hh³/(2·KK). -/
theorem inverse_square_root_gap_satisfies_sinking_law (KK hi tt : ℝ) (hKK : 0 < KK) (hhi : 0 < hi) (htt : 0 < tt) :
    deriv (fun tt ↦ 1 / √(1 / hi ^ 2 + tt / KK)) tt = (-(1 / (√(1 / hi ^ 2 + tt / KK)) ^ 3)) / (2 * KK) := by
  have hder : HasDerivAt (fun tt ↦ 1 / √(1 / hi ^ 2 + tt / KK)) _ tt :=
    (hasDerivAt_const _ 1).fun_div ((((hasDerivAt_id' _).div_const KK).const_add (1 / hi ^ 2)).sqrt (by positivity)) (by positivity)
  rw [hder.deriv]
  ring

/-- At the sinking speed vv = hh³/(2·KK), with KK = 3·ms·Rr²/(4·ww), the overpressure 3·ms·vv·(Rr² − r²)/hh³ equals 2·ww·(1 − r²/Rr²), which contains neither the gap nor the viscosity. -/
theorem overpressure_independent_of_gap_and_viscosity (r hh Rr ms ww : ℝ) (hr : 0 < r) (hhh : 0 < hh) (hRr : 0 < Rr) (hms : 0 < ms)
    (hww : 0 < ww) :
    3 * ms * (hh ^ 3 / (2 * (3 * ms * Rr ^ 2 / (4 * ww)))) * (Rr ^ 2 - r ^ 2) / hh ^ 3 = 2 * ww * (1 - r ^ 2 / Rr ^ 2) := by
  field_simp
  ring

/-- At the chuck, z = 0, the profile z(hh − z) + bb·hh equals bb times its derivative with respect to z. -/
theorem velocity_profile_satisfies_slip_at_chuck (hh bb : ℝ) (hhh : 0 < hh) (hbb : 0 < bb) :
    bb * deriv (fun z ↦ z * (hh - z) + bb * hh) 0 = 0 * (hh - 0) + bb * hh := by
  have hder : HasDerivAt (fun z ↦ z * (hh - z) + bb * hh) _ 0 :=
    ((hasDerivAt_id' _).fun_mul ((hasDerivAt_id' _).const_sub hh)).add_const (bb * hh)
  rw [hder.deriv]
  ring

/-- At the wafer, z = hh, the profile z(hh − z) + bb·hh equals −bb times its derivative with respect to z. -/
theorem velocity_profile_satisfies_slip_at_wafer (hh bb : ℝ) (hhh : 0 < hh) (hbb : 0 < bb) :
    (-bb) * deriv (fun z ↦ z * (hh - z) + bb * hh) hh = hh * (hh - hh) + bb * hh := by
  have hder : HasDerivAt (fun z ↦ z * (hh - z) + bb * hh) _ hh :=
    ((hasDerivAt_id' _).fun_mul ((hasDerivAt_id' _).const_sub hh)).add_const (bb * hh)
  rw [hder.deriv]
  ring

/-- The function G = KK/(18·bb²)·[6·bb/hh − ln(1 + 6·bb/hh)] has the derivative −2·KK/(hh²(hh + 6·bb)) with respect to the gap hh. This is minus the integrand of the settling time with slip. -/
theorem derivative_of_slip_settling_time_function (hh KK bb : ℝ) (hhh : 0 < hh) (hKK : 0 < KK) (hbb : 0 < bb) :
    deriv (fun hh ↦ KK / (18 * bb ^ 2) * (6 * bb / hh - log (1 + 6 * bb / hh))) hh = (-2) * KK / (hh ^ 2 * (hh + 6 * bb)) := by
  have hder : HasDerivAt (fun hh ↦ KK / (18 * bb ^ 2) * (6 * bb / hh - log (1 + 6 * bb / hh))) _ hh :=
    (((hasDerivAt_const _ (6 * bb)).fun_div (hasDerivAt_id' _) (by positivity)).fun_sub ((((hasDerivAt_const _ (6 * bb)).fun_div (hasDerivAt_id' _) (by positivity)).const_add 1).log (by positivity))).const_mul (KK / (18 * bb ^ 2))
  rw [hder.deriv]
  field_simp
  ring

end SettlingOfAWaferOnA
